import Mathlib

/-!
# Surface stiffness of an elastic wafer under a sinusoidal load

A linear elastic, isotropic wafer of thickness h in plane strain carries a normal stress proportional to cos kx on its bonding face. That face has no shear traction, and the back face is free. Here q = kh, and x in the theorems is k times the distance from the back face.

The load is half the sum of a bending load (opposite normal stresses on the two faces) and a squeezing load (equal ones). For these, t = kh/2, p is Poisson's ratio ν, and z is k times the height above the mid-plane. The displacements are u sin kx along the wafer and v cos kx normal to it, with u and v taken up to a common constant factor.

Phi = S/(E'k/2) is the scaled stiffness, where S is the amplitude of normal stress per amplitude of normal displacement at the bonding face, E' = E/(1 − ν²) and E is Young's modulus.
-/

open Real

namespace SurfaceStiffnessOfAnElasticWafer

/-- The amplitude of the Airy stress function, taken up to a constant factor, has zero derivative with respect to x at the bonding face x = q. The shear stress, which is proportional to this derivative, therefore vanishes there. -/
theorem stress_function_slope_zero_at_bonding_face (q : ℝ) (hq : 0 < q) :
    1 + deriv (fun x ↦ (sinh q + q * cosh q) * (x * cosh x - sinh x) - q * sinh q * x * sinh x) q = 1 := by
  have hder : HasDerivAt (fun x ↦ (sinh q + q * cosh q) * (x * cosh x - sinh x) - q * sinh q * x * sinh x) _ q :=
    ((((hasDerivAt_id' _).fun_mul (hasDerivAt_id' _).cosh).fun_sub (hasDerivAt_id' _).sinh).const_mul (sinh q + q * cosh q)).fun_sub (((hasDerivAt_id' _).const_mul (q * sinh q)).fun_mul (hasDerivAt_id' _).sinh)
  rw [hder.deriv]
  ring

/-- For the bending load, the derivative of u with respect to z equals v at the face z = t, so the shear strain vanishes there. -/
theorem bending_shear_strain_zero_at_face (t p : ℝ) (ht : 0 < t) (hp : 0 < p) :
    1 + (deriv (fun z ↦ -((2 * (1 - p) + t * tanh t - (3 - 4 * p)) * sinh z - z * cosh z)) t - ((2 * (1 - p) + t * tanh t) * cosh t - t * sinh t)) = 1 := by
  have hder : HasDerivAt (fun z ↦ -((2 * (1 - p) + t * tanh t - (3 - 4 * p)) * sinh z - z * cosh z)) _ t :=
    (((hasDerivAt_id' _).sinh.const_mul (2 * (1 - p) + t * tanh t - (3 - 4 * p))).fun_sub ((hasDerivAt_id' _).fun_mul (hasDerivAt_id' _).cosh)).fun_neg
  rw [hder.deriv]
  simp only [Real.sinh_eq, Real.cosh_eq, Real.tanh_eq_sinh_div_cosh]
  field_simp
  ring

/-- For the squeezing load, the derivative of u with respect to z equals v at the face z = t, so the shear strain vanishes there. -/
theorem squeezing_shear_strain_zero_at_face (t p : ℝ) (ht : 0 < t) (hp : 0 < p) :
    1 + (deriv (fun z ↦ -((2 * (1 - p) + t * cosh t / sinh t - (3 - 4 * p)) * cosh z - z * sinh z)) t - ((2 * (1 - p) + t * cosh t / sinh t) * sinh t - t * cosh t)) = 1 := by
  have hder : HasDerivAt (fun z ↦ -((2 * (1 - p) + t * cosh t / sinh t - (3 - 4 * p)) * cosh z - z * sinh z)) _ t :=
    (((hasDerivAt_id' _).cosh.const_mul (2 * (1 - p) + t * cosh t / sinh t - (3 - 4 * p))).fun_sub ((hasDerivAt_id' _).fun_mul (hasDerivAt_id' _).sinh)).fun_neg
  rw [hder.deriv]
  field_simp
  ring

/-- The mean of the scaled compliances for bending and squeezing equals 1/Phi, the scaled compliance of the wafer loaded on its bonding face alone. -/
theorem mean_of_bending_and_squeezing_compliances (q Phi : ℝ) (hq : 0 < q) (hne : sinh q - q ≠ 0) (hne1 : Phi ≠ 0)
    (ePhi : Phi = ((sinh q) ^ 2 - q ^ 2) / (sinh q * cosh q + q)) :
    ((cosh q + 1) / (sinh q - q) + (cosh q - 1) / (sinh q + q)) / 2 = 1 / Phi := by
  subst ePhi
  grind

end SurfaceStiffnessOfAnElasticWafer
